import Mathlib

/-!
# Steps in the transmission through the symmetric Eckart barrier

A particle of constant mass and energy E > 0 moves in one dimension and meets the barrier V₀ sech²(x/L), with V₀ > 0 and L > 0. In the first theorem, y = x/L is the reduced position, and zy is the value at y of z = 1/(1 + exp(2y)), the variable used to reduce the stationary Schrödinger equation to the hypergeometric equation. In the second theorem, y instead denotes the exponent in the transmission probability written as P = 1/(1 + exp(y)). In the third, en = E/V₀ is the reduced energy. For a high barrier, and away from E = 0, the exponent is approximately 2α(1 − √en) − π²/(4α), where α = πL√(2mV₀)/ħ and m is the mass.
-/

open Real

namespace StepsInTheTransmissionThroughThe

/-- The variable z = 1/(1 + exp(2y)) has derivative −2z(1 − z) with respect to the reduced position y. -/
theorem deriv_hypergeometric_variable (y zy : ℝ) (ezy : zy = 1 / (1 + exp (2 * y))) :
    deriv (fun y ↦ 1 / (1 + exp (2 * y))) y = (-2) * zy * (1 - zy) := by
  subst ezy
  have hder : HasDerivAt (fun y ↦ 1 / (1 + exp (2 * y))) _ y :=
    (hasDerivAt_const _ 1).fun_div (((hasDerivAt_id' _).const_mul 2).exp.const_add 1) (by positivity)
  rw [hder.deriv]
  field_simp
  ring

/-- The logarithm of the transmission probability 1/(1 + exp(y)) has derivative −exp(y)/(1 + exp(y)) with respect to the exponent y. -/
theorem deriv_log_transmission_wrt_exponent (y : ℝ) :
    deriv (fun y ↦ log (1 / (1 + exp y))) y = (-exp y) / (1 + exp y) := by
  have hder : HasDerivAt (fun y ↦ log (1 / (1 + exp y))) _ y :=
    ((hasDerivAt_const _ 1).fun_div ((hasDerivAt_id' _).exp.const_add 1) (by positivity)).log (by positivity)
  rw [hder.deriv]
  field_simp
  ring

/-- For positive reduced energy en, the factor 2(1 − √en) in the high-barrier exponent equals 1 − en plus the square (1 − √en)². -/
theorem exponent_energy_factor_eq_linear_add_square (en : ℝ) (hen : 0 < en) :
    2 * (1 - √en) = 1 - en + (1 - √en) ^ 2 := by
  grind

end StepsInTheTransmissionThroughThe
